import Mathlib

/-!
# Singlet and triplet excitations of minimal-basis H₂: identities for the response and the squared frequencies

Two electrons move in the field of two fixed protons, in a minimal basis of one doubly occupied even orbital φᵢ and one empty odd orbital φₐ. The transition i → a is treated in Kohn–Sham linear response with exchange and without correlation, in atomic units. Here d > 0 is the Kohn–Sham gap, and K > 0 is the exchange integral (ia|ia), the Coulomb product of the transition density Φ = φᵢφₐ with itself. At frequency w, the Kohn–Sham response function of each spin is lam·Φ(r)Φ(r′), with lam = 2d/(w² − d²). The self-consistent response has poles at the squared frequencies d(d + 2K) (singlet) and d(d − 2K) (triplet). Keeping only the resonant term 1/(w − d) of lam gives the single-pole values d + K and d − K. These expressions are taken as given; the theorems are algebraic identities for them.
-/

open Real

namespace SingletAndTripletExcitationsOfMinimal

/-- For a positive frequency w different from the gap d, the Kohn–Sham response factor lam = 2d/(w² − d²) equals the resonant term 1/(w − d) minus the antiresonant term 1/(w + d). -/
theorem kohn_sham_response_eq_resonant_sub_antiresonant (d w lam : ℝ) (hd : 0 < d) (hw : 0 < w) (hne : w ^ 2 - d ^ 2 ≠ 0) (hne1 : w - d ≠ 0)
    (elam : lam = 2 * d / (w ^ 2 - d ^ 2)) :
    1 / (w - d) - 1 / (w + d) = lam := by
  subst elam
  field_simp
  ring

/-- The squared singlet frequency d(d + 2K) equals the square of the single-pole value d + K minus the square of the exchange integral K. -/
theorem singlet_frequency_sq_eq_single_pole_sq_sub_exchange_sq (d K : ℝ) (hd : 0 < d) (hK : 0 < K) :
    (d + K) ^ 2 - K ^ 2 = d * (d + 2 * K) := by
  ring

/-- The squared triplet frequency d(d − 2K) equals the square of the single-pole value d − K minus the square of the exchange integral K. -/
theorem triplet_frequency_sq_eq_single_pole_sq_sub_exchange_sq (d K : ℝ) (hd : 0 < d) (hK : 0 < K) :
    (d - K) ^ 2 - K ^ 2 = d * (d - 2 * K) := by
  ring

end SingletAndTripletExcitationsOfMinimal
